# Two complex square matrices have common singular vectors with real diagonal entries exactly when $AB^\dagger$ and $A^\dagger B$ are Hermitian

Let $e_0$ be the upper and $e_1$ the lower of the two orthonormal basis states of a two-level system. The raising matrix $A$ sends $e_1$ to $e_0$ and $e_0$ to zero; the lowering matrix $B$ sends $e_0$ to $e_1$ and $e_1$ to zero. They do not commute, and neither is diagonal in any basis. Now use different bases for input and output: inputs in the order $e_0,e_1$, outputs in the order $e_1,e_0$. With these vectors as the columns of $V$ and $U$,

$$U^\dagger AV=\mathrm{diag}(0,1),\qquad U^\dagger BV=\mathrm{diag}(1,0).$$

Each input has its own output direction, the same for both matrices, and the output directions are orthogonal.

The general problem concerns several matrices $A_k$ that couple input states to output states. When does one pair of orthonormal bases split all of them into independent channels with real amplitudes?

## The exchange condition

The states live in $\mathbb C^n$, written `ℋ` in the code, with $n$ finite. The label $k$ runs over any index set `ι`, and `ᴴ` is the dagger.

In Lean 4 with Mathlib:

```lean
import Mathlib

open Matrix

namespace SimultaneousSingularVectors

noncomputable section

variable {n ι : Type*} [Fintype n]

local notation "ℋ" => EuclideanSpace ℂ n
```

The condition is that all $A_jA_k^\dagger$ and $A_j^\dagger A_k$ are Hermitian. The name `Compatible` differs from the usual "compatible observables": the $A_k$ need be neither Hermitian nor commuting.

```lean
/-- A family of matrices is compatible if all products `A_j A_k†` and `A_j† A_k` equal their
adjoints `A_k A_j†` and `A_k† A_j`. -/
def Compatible (A : ι → Matrix n n ℂ) : Prop :=
  ∀ j k, A j * (A k)ᴴ = A k * (A j)ᴴ ∧ (A j)ᴴ * A k = (A k)ᴴ * A j
```

A matrix acts on state vectors by $x\mapsto Mx$.

```lean
/-- The linear operator by which a matrix acts on state vectors. -/
def matOp (M : Matrix n n ℂ) : ℋ →ₗ[ℂ] ℋ where
  toFun x := WithLp.toLp 2 (M *ᵥ x.ofLp)
  map_add' x y := by simp [Matrix.mulVec_add]
  map_smul' c x := by simp [Matrix.mulVec_smul]
```

A list of vectors $v_i$ becomes a matrix with $v_i$ as column $i$.

```lean
/-- The matrix whose columns are the given state vectors. -/
def cols (v : n → ℋ) : Matrix n n ℂ := Matrix.of fun a i => (v i).ofLp a
```

Successive actions multiply, $M(Nx)=(MN)x$.

```lean
private lemma op_op (M N : Matrix n n ℂ) (x : ℋ) : matOp M (matOp N x) = matOp (M * N) x := by
  simp [matOp, Matrix.mulVec_mulVec]
```

A matrix moves across the inner product as its adjoint, $\langle Mx,y\rangle=\langle x,M^\dagger y\rangle$.

```lean
private lemma inner_op (M : Matrix n n ℂ) (x y : ℋ) :
    inner ℂ (matOp M x) y = inner ℂ x (matOp Mᴴ y) := by
  rw [EuclideanSpace.inner_eq_star_dotProduct, EuclideanSpace.inner_eq_star_dotProduct]
  change y.ofLp ⬝ᵥ star (M *ᵥ x.ofLp) = (Mᴴ *ᵥ y.ofLp) ⬝ᵥ star x.ofLp
  rw [Matrix.star_mulVec, dotProduct_comm, ← Matrix.dotProduct_mulVec, dotProduct_comm]
```

## All products $A_j^\dagger A_k$ commute

Exchanging neighbouring factors gives

$$\begin{aligned}
A_j^\dagger A_kA_l^\dagger A_m
&=A_j^\dagger A_lA_k^\dagger A_m
=A_l^\dagger A_jA_m^\dagger A_k\\
&=A_l^\dagger A_mA_j^\dagger A_k .
\end{aligned}$$

The outer two equalities use the condition on $AA^\dagger$ products, the middle one that on $A^\dagger A$ products. The `calc` block follows this chain.

```lean
/-- In a compatible family all the products `A_j† A_k` commute with one another. -/
theorem products_commute {A : ι → Matrix n n ℂ} (h : Compatible A) (j k l m : ι) :
    ((A j)ᴴ * A k) * ((A l)ᴴ * A m) = ((A l)ᴴ * A m) * ((A j)ᴴ * A k) := by
  -- exchange neighbouring factors until the two pairs have changed places
  calc _ = (A j)ᴴ * (A k * (A l)ᴴ) * A m := by simp only [Matrix.mul_assoc]
    _ = ((A j)ᴴ * A l) * ((A k)ᴴ * A m) := by rw [(h k l).1]; simp only [Matrix.mul_assoc]
    _ = ((A l)ᴴ * A j) * ((A m)ᴴ * A k) := by rw [(h j l).2, (h k m).2]
    _ = (A l)ᴴ * (A j * (A m)ᴴ) * A k := by simp only [Matrix.mul_assoc]
    _ = _ := by rw [(h j m).1]; simp only [Matrix.mul_assoc]
```

## Signed diagonal entries and unitary frames

The target is a diagonal matrix with real entries $d_i$. Textbook singular values are nonnegative and usually sorted; here the entries may be negative and in any order.

```lean
variable [DecidableEq n]

/-- The diagonal matrix with real entries `d i`, regarded as a complex matrix. -/
def realDiag (d : n → ℝ) : Matrix n n ℂ := diagonal fun i => (d i : ℂ)
```

Common frames mean one $U$ and one $V$ for the whole family, while the real entries depend on $k$.

```lean
/-- A family of matrices has common singular frames if one pair of unitary matrices `U`, `V`
makes every `U† A_k V` real diagonal. -/
def HasCommonFrames (A : ι → Matrix n n ℂ) : Prop :=
  ∃ U ∈ unitaryGroup n ℂ, ∃ V ∈ unitaryGroup n ℂ, ∀ k, ∃ d : n → ℝ, Uᴴ * A k * V = realDiag d
```

Orthonormal columns make a unitary matrix, because entry $(i,j)$ of the product of its adjoint with itself is $\langle v_i,v_j\rangle=\delta_{ij}$.

```lean
private lemma cols_mem {v : n → ℋ} (hv : Orthonormal ℂ v) : cols v ∈ unitaryGroup n ℂ := by
  rw [mem_unitaryGroup_iff']
  ext i j
  have h := orthonormal_iff_ite.mp hv i j
  rw [EuclideanSpace.inner_eq_star_dotProduct, dotProduct_comm] at h
  rw [Matrix.one_apply, ← h]
  rfl
```

A real diagonal matrix $D$ satisfies $D^\dagger=D$.

```lean
omit [Fintype n] in
private lemma diag_star (d : n → ℝ) : (realDiag d)ᴴ = realDiag d :=
  (Matrix.diagonal_conjTranspose _).trans
    (congrArg diagonal (funext fun i => Complex.conj_ofReal (d i)))
```

For real diagonal $D_a,D_b$ and $V^\dagger V=1$,

$$(UD_aV^\dagger)(UD_bV^\dagger)^\dagger=UD_aD_bU^\dagger .$$

Diagonal matrices commute, so exchanging $a$ and $b$ changes nothing.

```lean
private lemma exchange {U V : Matrix n n ℂ} (hV : Vᴴ * V = 1) (a b : n → ℝ) :
    (U * realDiag a * Vᴴ) * (U * realDiag b * Vᴴ)ᴴ =
      (U * realDiag b * Vᴴ) * (U * realDiag a * Vᴴ)ᴴ := by
  have key : ∀ a b : n → ℝ, (U * realDiag a * Vᴴ) * (U * realDiag b * Vᴴ)ᴴ =
      U * (realDiag a * realDiag b) * Uᴴ := fun a b => by
    calc _ = U * realDiag a * (Vᴴ * V) * realDiag b * Uᴴ := by
          simp only [conjTranspose_mul, conjTranspose_conjTranspose, diag_star, Matrix.mul_assoc]
      _ = _ := by rw [hV, mul_one]; simp only [Matrix.mul_assoc]
  rw [key a b, key b a]
  simp [realDiag, Matrix.diagonal_mul_diagonal, mul_comm]
```

## Right vectors from a joint eigenbasis

The products $A_j^\dagger A_k$ are Hermitian and commute, so $\mathbb C^n$ is the orthogonal sum of their joint eigenspaces. Orthonormal bases of these spaces together give $v_i$ with

$$A_j^\dagger A_kv_i=g_{ijk}v_i .$$

Hermiticity gives $\overline{g_{ijk}}=g_{ijk}$, so the eigenvalues are real. In the proof `hT` and `hC` supply Hermiticity and commutation, and `e` relabels the collected basis by the original $n$ indices.

```lean
omit [DecidableEq n] in
/-- For a compatible family there are `n` orthonormal vectors that are eigenvectors of every
product `A_j† A_k`, with real eigenvalues. -/
theorem exists_right_vectors {A : ι → Matrix n n ℂ} (h : Compatible A) :
    ∃ v : n → ℋ, Orthonormal ℂ v ∧
      ∀ i j k, ∃ g : ℝ, matOp ((A j)ᴴ * A k) (v i) = (g : ℂ) • v i := by
  classical
  let T : ι × ι → ℋ →ₗ[ℂ] ℋ := fun p => matOp ((A p.1)ᴴ * A p.2)
  have hT : ∀ p, (T p).IsSymmetric := fun p x y => by
    change inner ℂ (matOp ((A p.1)ᴴ * A p.2) x) y = inner ℂ x (matOp ((A p.1)ᴴ * A p.2) y)
    rw [inner_op, conjTranspose_mul, conjTranspose_conjTranspose, (h p.1 p.2).2]
  have hC : Pairwise (Function.onFun Commute T) := fun p q _ => by
    refine LinearMap.ext fun x => ?_
    change matOp ((A p.1)ᴴ * A p.2) (matOp ((A q.1)ᴴ * A q.2) x) =
      matOp ((A q.1)ᴴ * A q.2) (matOp ((A p.1)ᴴ * A p.2) x)
    rw [op_op, op_op, products_commute h]
  -- collect orthonormal bases of the joint eigenspaces
  have hS := LinearMap.IsSymmetric.directSum_isInternal_of_pairwise_commute hT hC
  have hO := LinearMap.IsSymmetric.orthogonalFamily_iInf_eigenspaces hT
  let f := fun γ : ι × ι → ℂ => (stdOrthonormalBasis ℂ
    (⨅ p, Module.End.eigenspace (T p) (γ p) : Submodule ℂ ℋ)).toBasis
  let b := hS.collectedBasis f
  have hb : Orthonormal ℂ b := DirectSum.IsInternal.collectedBasis_orthonormal hO hS
    (fun γ => by simp [f])
  let e := (EuclideanSpace.basisFun n ℂ).toBasis.indexEquiv b
  refine ⟨fun i => b (e i), hb.comp e e.injective, fun i j k => ?_⟩
  have hm := (Submodule.mem_iInf _).1 (hS.collectedBasis_mem f (e i)) (j, k)
  have hx : T (j, k) (b (e i)) = (e i).1 (j, k) • b (e i) := Module.End.mem_eigenspace_iff.1 hm
  -- eigenvalues of a Hermitian operator are real
  have hs := hT (j, k) (b (e i)) (b (e i))
  rw [hx, inner_smul_left, inner_smul_right, inner_self_eq_norm_sq_to_K, hb.1] at hs
  have hs' : (starRingEnd ℂ) ((e i).1 (j, k)) = (e i).1 (j, k) := by simpa using hs
  obtain ⟨r, hr⟩ := Complex.conj_eq_iff_real.1 hs'
  exact ⟨r, by rw [← hr]; exact hx⟩
```

## Left vectors from the images

Images of different right vectors are orthogonal: for $i\ne j$,

$$\langle A_kv_i,A_lv_j\rangle=\langle v_i,A_k^\dagger A_lv_j\rangle=g_{jkl}\langle v_i,v_j\rangle=0 .$$

Now fix $i$ and suppose $A_kv_i\ne0$ for some $k$. Then $g_{ikk}=\|A_kv_i\|^2>0$, and

$$g_{ikk}A_lv_i=A_lA_k^\dagger A_kv_i=A_kA_l^\dagger A_kv_i=g_{ilk}A_kv_i .$$

Every image of $v_i$ is therefore a real multiple of $u_i=A_kv_i/\|A_kv_i\|$:

$$A_lv_i=d_{li}u_i,\qquad d_{li}=\frac{g_{ilk}}{g_{ikk}}\|A_kv_i\| .$$

If every image of $v_i$ vanishes, the diagonal entries $d_{li}$ are zero for all $l$, and $u_i$ is supplied by completing the other left vectors to an orthonormal basis. In the code, `s` collects the indices with a nonzero image, `key` constructs the directions, and `hws` proves them orthonormal.

```lean
omit [DecidableEq n] in
/-- For a compatible family there are orthonormal right vectors `v_i` and orthonormal left
vectors `u_i` such that every `A_k` sends `v_i` to a real multiple of `u_i`. -/
theorem exists_singular_vectors {A : ι → Matrix n n ℂ} (h : Compatible A) :
    ∃ u v : n → ℋ, Orthonormal ℂ u ∧ Orthonormal ℂ v ∧
      ∀ k i, ∃ d : ℝ, matOp (A k) (v i) = (d : ℂ) • u i := by
  obtain ⟨v, hv, hE⟩ := exists_right_vectors h
  choose g hg using hE
  let s : Set n := {i | ∃ k, matOp (A k) (v i) ≠ 0}
  -- where some image of `v i` is nonzero, its direction serves all members of the family
  have key : ∀ i, ∃ w : ℋ, i ∈ s →
      (‖w‖ = 1 ∧ ∃ k, ∃ c : ℝ, w = (c : ℂ) • matOp (A k) (v i)) ∧
      ∀ l, ∃ d : ℝ, matOp (A l) (v i) = (d : ℂ) • w := by
    intro i
    by_cases hi : i ∈ s
    · obtain ⟨k, hk⟩ := hi
      have hr : ‖matOp (A k) (v i)‖ ≠ 0 := norm_ne_zero_iff.2 hk
      have hne : (g i k k : ℂ) ≠ 0 := by
        intro h0
        apply hk
        rw [← inner_self_eq_zero (𝕜 := ℂ), inner_op, op_op, hg, h0]
        simp
      refine ⟨((‖matOp (A k) (v i)‖⁻¹ : ℝ) : ℂ) • matOp (A k) (v i), fun _ =>
        ⟨⟨?_, k, _, rfl⟩, fun l => ⟨(g i k k)⁻¹ * g i l k * ‖matOp (A k) (v i)‖, ?_⟩⟩⟩
      · rw [norm_smul, Complex.norm_real, norm_inv, norm_norm, inv_mul_cancel₀ hr]
      · have e1 := congrArg (matOp (A l)) (hg i k k)
        have e2 := congrArg (matOp (A k)) (hg i l k)
        rw [op_op, ← Matrix.mul_assoc, map_smul] at e1 e2
        rw [(h l k).1, e2] at e1
        have e3 : matOp (A l) (v i) = ((g i k k : ℂ)⁻¹ * g i l k) • matOp (A k) (v i) := by
          rw [mul_smul, e1, smul_smul, inv_mul_cancel₀ hne, one_smul]
        rw [e3, smul_smul]
        congr 1
        push_cast
        rw [mul_inv_cancel_right₀ (Complex.ofReal_ne_zero.2 hr)]
    · exact ⟨0, fun hi' => absurd hi' hi⟩
  choose w hw using key
  have hws : Orthonormal ℂ (s.domRestrict w) := by
    refine ⟨fun i => (hw i i.2).1.1, fun i j hij => ?_⟩
    change inner ℂ (w i.1) (w j.1) = 0
    obtain ⟨_, k, c, hk⟩ := (hw i i.2).1
    obtain ⟨_, l, c', hl⟩ := (hw j j.2).1
    rw [hk, hl, inner_smul_left, inner_smul_right, inner_op, op_op, hg, inner_smul_right,
      hv.2 (fun e => hij (Subtype.ext e))]
    simp
  -- complete the left vectors to an orthonormal basis
  obtain ⟨u, hu⟩ := hws.exists_orthonormalBasis_extension_of_card_eq (by simp)
  refine ⟨u, v, u.orthonormal, hv, fun k i => ?_⟩
  by_cases hi : i ∈ s
  · rw [hu i hi]
    exact (hw i hi).2 k
  · exact ⟨0, by simp [show matOp (A k) (v i) = 0 from by_contra fun hne => hi ⟨k, hne⟩]⟩
```

Take, for example,

$$A=\begin{pmatrix}0&2\\1&0\end{pmatrix},\qquad B=\begin{pmatrix}0&-1\\3&0\end{pmatrix}.$$

Then $AB^\dagger=\mathrm{diag}(-2,3)$ and $A^\dagger B=\mathrm{diag}(3,-2)$, both Hermitian. Since $A^\dagger A=\mathrm{diag}(1,4)$ and $B^\dagger B=\mathrm{diag}(9,1)$, the right vectors are $v_0=e_0$ and $v_1=e_1$. Normalising their images under $A$ gives $u_0=e_1$ and $u_1=e_0$. The ratios $g_{ilk}/g_{ikk}$ are $3/1$ and $-2/4$, so $Bv_0=3u_0$ and $Bv_1=-\tfrac12\cdot2u_1=-u_1$. The diagonals are $(1,2)$ for $A$ and $(3,-1)$ for $B$.

## The equivalence for a family

If common frames exist, $A_k=UD_kV^\dagger$, and hence

$$A_jA_k^\dagger=UD_jD_kU^\dagger,\qquad A_j^\dagger A_k=VD_jD_kV^\dagger .$$

Both are Hermitian. The code applies `exchange` once to the matrices and once to their adjoints, with $U$ and $V$ interchanged. Conversely, the relations $A_kv_i=d_{ki}u_i$ are the columns of $A_kV=UD_k$, and multiplying by $U^\dagger$ gives $U^\dagger A_kV=D_k$.

```lean
/-- A family of complex square matrices has common singular frames if and only if it is
compatible. -/
theorem hasCommonFrames_iff (A : ι → Matrix n n ℂ) : HasCommonFrames A ↔ Compatible A := by
  constructor
  · rintro ⟨U, hU, V, hV, h⟩ j k
    choose d hd using h
    have hA : ∀ k, A k = U * realDiag (d k) * Vᴴ := fun k => by
      rw [← hd k]
      calc A k = (U * Uᴴ) * A k * (V * Vᴴ) := by
            rw [show U * Uᴴ = 1 from mem_unitaryGroup_iff.1 hU,
              show V * Vᴴ = 1 from mem_unitaryGroup_iff.1 hV, one_mul, mul_one]
        _ = U * (Uᴴ * A k * V) * Vᴴ := by simp only [Matrix.mul_assoc]
    have hA' : ∀ k, (A k)ᴴ = V * realDiag (d k) * Uᴴ := fun k => by
      rw [hA k]
      simp only [conjTranspose_mul, conjTranspose_conjTranspose, diag_star, Matrix.mul_assoc]
    constructor
    · rw [hA j, hA k]
      exact exchange (mem_unitaryGroup_iff'.1 hV) _ _
    · have e := exchange (U := V) (V := U) (mem_unitaryGroup_iff'.1 hU) (d j) (d k)
      rw [← hA' j, ← hA' k] at e
      simpa only [conjTranspose_conjTranspose] using e
  · intro h
    obtain ⟨u, v, hu, hv, huv⟩ := exists_singular_vectors h
    refine ⟨cols u, cols_mem hu, cols v, cols_mem hv, fun k => ?_⟩
    choose d hd using huv k
    have hAV : A k * cols v = cols u * realDiag d := by
      ext a i
      rw [realDiag, Matrix.mul_diagonal]
      exact (congrArg (fun x : ℋ => x.ofLp a) (hd i)).trans (mul_comm _ _)
    have hUU : (cols u)ᴴ * cols u = 1 := mem_unitaryGroup_iff'.1 (cols_mem hu)
    exact ⟨d, by rw [Matrix.mul_assoc, hAV, ← Matrix.mul_assoc, hUU, one_mul]⟩
```

## The equivalence for a pair

For two matrices the family is `![A, B]`. Its conditions with equal indices hold automatically, and the mixed ones say that $AB^\dagger$ and $A^\dagger B$ are Hermitian. In words: for complex square matrices $A,B$ of the same finite size, unitary $U,V$ and real lists $a,b$ with $U^\dagger AV=\mathrm{diag}(a)$ and $U^\dagger BV=\mathrm{diag}(b)$ exist if and only if both products are Hermitian. Neither $A$ nor $B$ has to be invertible.

```lean
/-- For complex square matrices `A` and `B`, unitary `U` and `V` making both `U† A V` and
`U† B V` real diagonal exist if and only if `A B†` and `A† B` are both Hermitian. -/
theorem simultaneous_singular_vectors (A B : Matrix n n ℂ) :
    (∃ U ∈ unitaryGroup n ℂ, ∃ V ∈ unitaryGroup n ℂ, ∃ a b : n → ℝ,
      Uᴴ * A * V = realDiag a ∧ Uᴴ * B * V = realDiag b) ↔
    (A * Bᴴ).IsHermitian ∧ (Aᴴ * B).IsHermitian := by
  have e : (A * Bᴴ).IsHermitian ∧ (Aᴴ * B).IsHermitian ↔
      A * Bᴴ = B * Aᴴ ∧ Aᴴ * B = Bᴴ * A := by
    simp only [Matrix.IsHermitian, conjTranspose_mul, conjTranspose_conjTranspose]
    exact and_congr eq_comm eq_comm
  rw [e]
  constructor
  · rintro ⟨U, hU, V, hV, a, b, ha, hb⟩
    exact (hasCommonFrames_iff ![A, B]).1
      ⟨U, hU, V, hV, Fin.forall_fin_two.2 ⟨⟨a, ha⟩, ⟨b, hb⟩⟩⟩ 0 1
  · intro h
    obtain ⟨U, hU, V, hV, hd⟩ := (hasCommonFrames_iff ![A, B]).2 (Fin.forall_fin_two.2
      ⟨Fin.forall_fin_two.2 ⟨⟨rfl, rfl⟩, h⟩,
        Fin.forall_fin_two.2 ⟨⟨h.1.symm, h.2.symm⟩, ⟨rfl, rfl⟩⟩⟩)
    obtain ⟨a, ha⟩ := hd 0
    obtain ⟨b, hb⟩ := hd 1
    exact ⟨U, hU, V, hV, a, b, ha, hb⟩
```

In a non-interacting tight-binding model with orthonormal orbitals, two sublattices of equal finite size, no hopping within a sublattice and equal on-site energies, taken as zero, let $A+\lambda B$ be the hopping block, with $\lambda$ real:

$$H(\lambda)=\begin{pmatrix}0&A+\lambda B\\(A+\lambda B)^\dagger&0\end{pmatrix}.$$

When the two conditions hold, one can diagonalise $A^\dagger A$, $B^\dagger B$ and $A^\dagger B$ jointly once, normalise a nonzero image of each $v_i$ that has one to get $u_i$, and complete these vectors to an orthonormal basis. The energies are then $\pm(a_i+\lambda b_i)$ for every $\lambda$, with eigenvectors $(u_i,\pm v_i)/\sqrt2$. The numerical pair above gives $\pm(1+3\lambda)$ and $\pm(2-\lambda)$. The step from a real material to finite matrices $A$ and $B$ is an approximation about which the hypotheses say nothing.

## Non-commuting matrices that satisfy both conditions

For the raising and lowering matrices, $AB^\dagger=A^2=0$ and $A^\dagger B=B^2=0$, while $AB=\mathrm{diag}(1,0)$ and $BA=\mathrm{diag}(0,1)$. The proof checks the two conditions entry by entry and finds that $AB$ and $BA$ differ in entry $(0,0)$.

```lean
/-- The raising and lowering matrices of a two-level system meet both Hermiticity conditions,
although they do not commute. -/
theorem simultaneous_singular_vectors_witness :
    ((!![0, 1; 0, 0] : Matrix (Fin 2) (Fin 2) ℂ) * (!![0, 0; 1, 0])ᴴ).IsHermitian ∧
    ((!![0, 1; 0, 0] : Matrix (Fin 2) (Fin 2) ℂ)ᴴ * !![0, 0; 1, 0]).IsHermitian ∧
    (!![0, 1; 0, 0] : Matrix (Fin 2) (Fin 2) ℂ) * !![0, 0; 1, 0] ≠
      !![0, 0; 1, 0] * !![0, 1; 0, 0] := by
  refine ⟨?_, ?_, fun h => ?_⟩
  · ext i j
    fin_cases i <;> fin_cases j <;>
      simp [Matrix.mul_apply, Matrix.vecMul, dotProduct, Fin.sum_univ_succ]
  · ext i j
    fin_cases i <;> fin_cases j <;> simp [Matrix.mul_apply, Fin.sum_univ_succ]
  · have h00 := congrFun (congrFun h 0) 0
    simp [Matrix.mul_apply, Fin.sum_univ_succ] at h00
```

## A pair that satisfies only one condition

Keep the raising matrix $A$ and take $B=\mathrm{diag}(1,0)$. Then $AB^\dagger=0$ is Hermitian, but

$$A^\dagger B=\begin{pmatrix}0&0\\1&0\end{pmatrix}$$

is not. Here $A$ sends $e_1$ to $e_0$ and $B$ sends $e_0$ to $e_0$, so two orthogonal inputs compete for one output direction. The proof assumes common frames, applies the equivalence, and finds $0=1$ in entry $(0,1)$ of $A^\dagger B=B^\dagger A$.

```lean
/-- Hermiticity of `A B†` alone is not enough: for this pair of two-level matrices `A B†` is
Hermitian, but the pair has no common singular frames. -/
theorem one_condition_insufficient :
    ((!![0, 1; 0, 0] : Matrix (Fin 2) (Fin 2) ℂ) * (!![1, 0; 0, 0])ᴴ).IsHermitian ∧
    ¬ HasCommonFrames ![(!![0, 1; 0, 0] : Matrix (Fin 2) (Fin 2) ℂ), !![1, 0; 0, 0]] := by
  refine ⟨?_, fun h => ?_⟩
  · ext i j
    fin_cases i <;> fin_cases j <;>
      simp [Matrix.mul_apply, Matrix.vecMul, dotProduct, Fin.sum_univ_succ]
  · have h01 := congrFun (congrFun ((hasCommonFrames_iff _).1 h 0 1).2 0) 1
    simp [Matrix.mul_apply, Fin.sum_univ_succ] at h01

end

end SimultaneousSingularVectors
```

```lean
#print axioms SimultaneousSingularVectors.simultaneous_singular_vectors
#print axioms SimultaneousSingularVectors.one_condition_insufficient
```

```
'SimultaneousSingularVectors.simultaneous_singular_vectors' depends on axioms: [propext, Classical.choice, Quot.sound]
'SimultaneousSingularVectors.one_condition_insufficient' depends on axioms: [propext, Classical.choice, Quot.sound]
```
